import Mathlib

/-!
# Pair amplitude and charging energy in an electron–hole bilayer

Two parallel layers, one holding electrons and the other an equal density of holes, are separated by a uniform dielectric. Electrons and holes pair across it and are treated in BCS mean-field theory at zero temperature, without unpaired carriers.

At one wavevector, 2·xi is the energy of an electron and a hole, including charging and intralayer exchange, minus the pair chemical potential. D is the gap function, nk = (1 − xi/√(xi² + D²))/2 the occupation, and D/(2√(xi² + D²)) the pair amplitude.

For the charging energy, w is the elementary charge, y the number of electrons per area (equal to that of holes), s the distance between the layers, and ep the absolute permittivity of the dielectric, ε₀κ.
-/

open Real

namespace PairAmplitudeAndChargingEnergyIn

/-- For positive xi and D, 2·xi times the pair amplitude equals the blocking factor 1 − 2·nk times the gap function D. -/
theorem two_xi_mul_pair_amplitude_eq_blocking_factor_mul_gap (xi D nk : ℝ) (hxi : 0 < xi) (hD : 0 < D) (enk : nk = (1 - xi / √(xi ^ 2 + D ^ 2)) / 2) :
    2 * xi * D / (2 * √(xi ^ 2 + D ^ 2)) = (1 - 2 * nk) * D := by
  subst enk
  ring

/-- The derivative of the charging energy per area, w²y²s/(2·ep), with respect to the density y is w²ys/ep. -/
theorem deriv_charging_energy_per_area_wrt_density (s y w ep : ℝ) (hs : 0 < s) (hy : 0 < y) (hw : 0 < w) (hep : 0 < ep) :
    deriv (fun y ↦ w ^ 2 * y ^ 2 * s / (2 * ep)) y = w ^ 2 * y * s / ep := by
  have hder : HasDerivAt (fun y ↦ w ^ 2 * y ^ 2 * s / (2 * ep)) _ y :=
    ((((hasDerivAt_id' _).fun_pow 2).const_mul (w ^ 2)).mul_const s).div_const (2 * ep)
  rw [hder.deriv]
  ring

end PairAmplitudeAndChargingEnergyIn
